import Mathlib

/-!
# Conduction-band masses in the eight-band wurtzite model

In the eight-band k·p model of a wurtzite crystal, the conduction-band masses along and perpendicular to the c axis obey m₀/m∥ = 1 + E_Pz·A and m₀/m⊥ = 1 + E_Px·B. Here m₀ is the free-electron mass, and E_Pz and E_Px are the squared momentum matrix elements expressed as energies. These formulas are premises, with A = (g + 2·d2)/qs and B = (1/g + (g + d1 + d2)/qs)/2.

The gap from the Γ₉ valence level to the conduction edge is g. The zone-centre valence Hamiltonian is d1·L_z² + d2·L_zσ_z + d3·(L_xσ_x + L_yσ_y), with L the angular-momentum-one matrices and σ the Pauli matrices. The determinant of the conduction-edge energy minus the Γ₇ block is qs. For cubic parameters, d1 = 0 and d2 = d3 = d/3, where d is the spin–orbit splitting, and qc is the value of qs.
-/

open Real

namespace ConductionBandMassesInTheEight

/-- The coefficient A of the inverse mass along the c axis minus the coefficient B of the perpendicular one equals −(g·d1 + d2·(d1 + d2) − d3²)/(g·qs). -/
theorem wurtzite_mass_coefficient_difference (g d1 d2 d3 qs : ℝ) (hg : 0 < g) (hd1 : 0 < d1) (hd2 : 0 < d2) (hd3 : 0 < d3)
    (hne : qs ≠ 0) (hne1 : g * qs ≠ 0) (eqs : qs = (g + d1 + d2) * (g + 2 * d2) - 2 * d3 ^ 2) :
    (g + 2 * d2) / qs - (1 / g + (g + d1 + d2) / qs) / 2 = (-(g * d1 + d2 * (d1 + d2) - d3 ^ 2)) / (g * qs) := by
  subst eqs
  grind

/-- For cubic parameters, the coefficient A of the inverse mass along the c axis equals (2/g + 1/(g + d))/3. -/
theorem parallel_mass_coefficient_cubic (g d qc : ℝ) (hg : 0 < g) (hd : 0 < d) (hne : qc ≠ 0)
    (eqc : qc = (g + d / 3) * (g + 2 * d / 3) - 2 * d ^ 2 / 9) :
    (g + 2 * d / 3) / qc = (2 / g + 1 / (g + d)) / 3 := by
  subst eqc
  grind

/-- For cubic parameters, the coefficient B of the inverse mass perpendicular to the c axis equals (2/g + 1/(g + d))/3. -/
theorem perpendicular_mass_coefficient_cubic (g d qc : ℝ) (hg : 0 < g) (hd : 0 < d) (hne : qc ≠ 0)
    (eqc : qc = (g + d / 3) * (g + 2 * d / 3) - 2 * d ^ 2 / 9) :
    (1 / g + (g + d / 3) / qc) / 2 = (2 / g + 1 / (g + d)) / 3 := by
  subst eqc
  grind

end ConductionBandMassesInTheEight
